import Mathlib

/-!
# Edge error and local width of plasma-trimmed polystyrene lines

A plasma trims polystyrene lines from both sides, and the local width contracts by the factor s. Before the trim, the local centre has standard deviation A and the local width has standard deviation B.

If the trim is symmetric and centre and width are uncorrelated, the edge error, which is the standard deviation of an edge position after the trim, is √(A² + s²B²/4).

In a partly one-sided trim with asymmetry a, the left side loses (1 − s)(1 + a)(m + v)/2 and the right side (1 − s)(1 − a)(m + v)/2. Here m is the mean width before the trim, v the local deviation from it, and u the deviation of the local centre from its design position before the trim. The left and right edges after the trim lie at xL and xR, measured from that design position, positive to the right.
-/

open Real

namespace EdgeErrorAndLocalWidthOf

/-- For the symmetric trim with uncorrelated centre and width, the logarithmic derivative of the edge error with respect to ln s equals the share of the edge variance that comes from width. -/
theorem log_deriv_edge_error_eq_width_share (A B s : ℝ) (hA : 0 < A) (hB : 0 < B) (hs : 0 < s) :
    s * deriv (fun s ↦ log (√(A ^ 2 + s ^ 2 * B ^ 2 / 4))) s = s ^ 2 * B ^ 2 / 4 / (A ^ 2 + s ^ 2 * B ^ 2 / 4) := by
  have hder : HasDerivAt (fun s ↦ log (√(A ^ 2 + s ^ 2 * B ^ 2 / 4))) _ s :=
    ((((((hasDerivAt_id' _).fun_pow 2).mul_const (B ^ 2)).div_const 4).const_add (A ^ 2)).sqrt (by positivity)).log (by positivity)
  rw [hder.deriv]
  field_simp
  rw [Real.sq_sqrt (by positivity)]
  ring

/-- After the partly one-sided trim, the distance between the two edges is s times the local width before the trim. -/
theorem asymmetric_trim_scales_local_width (m s a u v xL xR : ℝ) (hm : 0 < m) (hs : 0 < s) (ha : 0 < a)
    (exL : xL = u - (m + v) / 2 + (1 - s) * (1 + a) * (m + v) / 2)
    (exR : xR = u + (m + v) / 2 - (1 - s) * (1 - a) * (m + v) / 2) :
    xR - xL = s * (m + v) := by
  subst exR exL
  ring

end EdgeErrorAndLocalWidthOf
